import Mathlib

/-!
# Spin-rotation splitting of molecular rotational levels

In a rigid, closed-shell molecule without external field, a rotational level with quantum number J couples to a nuclear spin with quantum number Sn. Ce is the level's effective spin-rotation constant; in a linear molecule it is the same for all levels. Energies are frequencies. The premise is that, to first order, the component with total angular momentum Ff is shifted by Esr = (Ce/2)[Ff(Ff+1) − Sn(Sn+1) − J(J+1)]. For spin ½, Eu and El are the shifts of the components Ff = J+½ and Ff = J−½.

For two spin-½ nuclei with spin-rotation constants y1 and y2 and no spin-spin coupling, py = (y1+y2)/2, qy = (y1−y2)/2 and ry = √[py²/4 + qy²J(J+1)]. The level then forms two pairs, each of width py(J+½) − ry, displaced from each other by py(J+½) + ry.

J, Ff, Sn, Ce, y1 and y2 are taken as positive reals.
-/

open Real

namespace SpinRotationSplittingOfMolecularRotational

/-- The shifts of the neighbouring components Ff and Ff − 1 differ by Ce·Ff. -/
theorem interval_rule (J Ff Sn Ce Esr : ℝ) (hJ : 0 < J) (hFf : 0 < Ff) (hSn : 0 < Sn) (hCe : 0 < Ce)
    (eEsr : Esr = Ce / 2 * (Ff * (Ff + 1) - Sn * (Sn + 1) - J * (J + 1))) :
    Esr - Ce / 2 * ((Ff - 1) * (Ff - 1 + 1) - Sn * (Sn + 1) - J * (J + 1)) = Ce * Ff := by
  subst eEsr
  ring

/-- For spin ½ and Ff = J + ½, the shift formula gives Eu = Ce·J/2. -/
theorem spin_half_upper_component_shift (J Ce Eu : ℝ) (hJ : 0 < J) (hCe : 0 < Ce) (eEu : Eu = Ce * J / 2) :
    Ce / 2 * ((J + 1 / 2) * (J + 1 / 2 + 1) - 1 / 2 * (1 / 2 + 1) - J * (J + 1)) = Eu := by
  subst eEu
  ring

/-- For spin ½ and Ff = J − ½, the shift formula gives El = −Ce(J + 1)/2. -/
theorem spin_half_lower_component_shift (J Ce El : ℝ) (hJ : 0 < J) (hCe : 0 < Ce) (eEl : El = (-Ce) * (J + 1) / 2) :
    Ce / 2 * ((J - 1 / 2) * (J - 1 / 2 + 1) - 1 / 2 * (1 / 2 + 1) - J * (J + 1)) = El := by
  subst eEl
  ring

/-- The two components of a spin-½ doublet are split by Eu − El = Ce(J + ½). -/
theorem spin_half_doublet_splitting (J Ce El Eu : ℝ) (hJ : 0 < J) (hCe : 0 < Ce) (eEl : El = (-Ce) * (J + 1) / 2)
    (eEu : Eu = Ce * J / 2) :
    Eu - El = Ce * (J + 1 / 2) := by
  subst eEu eEl
  ring

/-- The shifts Eu and El, weighted by their degeneracies 2J + 2 and 2J, are equal and opposite. -/
theorem doublet_weighted_shifts_cancel (J Ce El Eu : ℝ) (hJ : 0 < J) (hCe : 0 < Ce) (eEl : El = (-Ce) * (J + 1) / 2)
    (eEu : Eu = Ce * J / 2) :
    (2 * J + 2) * Eu = (-2) * J * El := by
  subst eEu eEl
  ring

/-- For spin ½ and the same Ce in both levels, the component Ff = J + ½ → J + 3/2 of the line J → J + 1 is offset by Ce/2 from the unsplit frequency. -/
theorem line_offset_upper_to_upper_component (J Ce Eu : ℝ) (hJ : 0 < J) (hCe : 0 < Ce) (eEu : Eu = Ce * J / 2) :
    Ce * (J + 1) / 2 - Eu = Ce / 2 := by
  subst eEu
  ring

/-- For spin ½ and the same Ce in both levels, the component Ff = J − ½ → J + ½ of the line J → J + 1 is offset by −Ce/2 from the unsplit frequency. -/
theorem line_offset_lower_to_lower_component (J Ce El : ℝ) (hJ : 0 < J) (hCe : 0 < Ce) (eEl : El = (-Ce) * (J + 1) / 2) :
    (-Ce) * (J + 1 + 1) / 2 - El = (-Ce) / 2 := by
  subst eEl
  ring

/-- For spin ½ and the same Ce in both levels, the component Ff = J + ½ → J + ½ of the line J → J + 1 is offset by −Ce(J + 1) from the unsplit frequency. -/
theorem line_offset_upper_to_lower_component (J Ce Eu : ℝ) (hJ : 0 < J) (hCe : 0 < Ce) (eEu : Eu = Ce * J / 2) :
    (-Ce) * (J + 1 + 1) / 2 - Eu = (-Ce) * (J + 1) := by
  subst eEu
  ring

/-- For spin 1 and Ff = J + 1, the shift formula gives Ce·J. -/
theorem spin_one_upper_component_shift (J Ce : ℝ) (hJ : 0 < J) (hCe : 0 < Ce) :
    Ce / 2 * ((J + 1) * (J + 1 + 1) - 1 * (1 + 1) - J * (J + 1)) = Ce * J := by
  ring

/-- For spin 1 and Ff = J, the shift formula gives −Ce. -/
theorem spin_one_middle_component_shift (J Ce : ℝ) (hJ : 0 < J) (hCe : 0 < Ce) :
    Ce / 2 * (J * (J + 1) - 1 * (1 + 1) - J * (J + 1)) = -Ce := by
  ring

/-- For spin 1 and Ff = J − 1, the shift formula gives −Ce(J + 1). -/
theorem spin_one_lower_component_shift (J Ce : ℝ) (hJ : 0 < J) (hCe : 0 < Ce) :
    Ce / 2 * ((J - 1) * (J - 1 + 1) - 1 * (1 + 1) - J * (J + 1)) = (-Ce) * (J + 1) := by
  ring

/-- For two spin-½ nuclei, the displacement py(J + ½) + ry between the pairs and the pair width py(J + ½) − ry add up to (y1 + y2)(J + ½). -/
theorem two_spin_pair_displacement_plus_width (J y1 y2 py qy ry : ℝ) (hJ : 0 < J) (hy1 : 0 < y1) (hy2 : 0 < y2)
    (epy : py = (y1 + y2) / 2) (eqy : qy = (y1 - y2) / 2)
    (ery : ry = √(py ^ 2 / 4 + qy ^ 2 * J * (J + 1))) :
    py * (J + 1 / 2) + ry + (py * (J + 1 / 2) - ry) = (y1 + y2) * (J + 1 / 2) := by
  subst ery eqy epy
  ring

end SpinRotationSplittingOfMolecularRotational
